import Mathlib

/-!
# Depletion in the two-dimensional Asakura–Oosawa mixture: overlap identities and volume terms

In the two-dimensional Asakura–Oosawa mixture, Nc hard discs (colloids; radius Rc, number density rho) share an area Ab with ideal depletant discs (radius y·Rc, fugacity zz); k_BT = 1. Depletant centres cannot enter each colloid's exclusion disc, of radius a = Rc(1+y). Tracing out the depletant adds −zz times the free area to the energy; the position-independent parts are the volume terms. At a given point, t1, t2, t3 are the indicators (1 inside, 0 outside) of three exclusion discs, n counts the exclusion discs covering it, and (ux,uy), (vx,vy), (wx,wy) are the vectors to three colloid centres. For y ≤ 2/√3−1, the mixture's free energy per area is f = f_pair − zz + zz·π·a²·rho, where f_pair is that of colloids with hard cores and pair depletion potentials. The theorems substitute a model double well, f_pair = (rho−r1)²(rho−r2)², with minima at densities r1 and r2.
-/

open Real

namespace DepletionInTheTwoDimensionalAsakura

/-- The Boltzmann factor (1−t1)(1−t2)(1−t3) of a depletant particle among three colloids expands into 1, minus the single indicators, plus their pair products, minus their triple product. -/
theorem inclusion_exclusion_for_three_discs (t1 t2 t3 : ℝ) :
    (1 - t1) * (1 - t2) * (1 - t3) = 1 - (t1 + t2 + t3) + (t1 * t2 + t1 * t3 + t2 * t3) - t1 * t2 * t3 := by
  ring

/-- The squared distances between three colloid centres add up to three times the sum of the squared lengths of the vectors from a point to the centres, minus the squared length of the sum of those vectors. -/
theorem sum_of_squared_distances_of_three_centres (ux uy vx vy wx wy : ℝ) :
    (ux - vx) ^ 2 + (uy - vy) ^ 2 + (ux - wx) ^ 2 + (uy - wy) ^ 2 + (vx - wx) ^ 2 + (vy - wy) ^ 2 = 3 * (ux ^ 2 + uy ^ 2 + vx ^ 2 + vy ^ 2 + wx ^ 2 + wy ^ 2) - (ux + vx + wx) ^ 2 - (uy + vy + wy) ^ 2 := by
  ring

/-- At a point covered by n exclusion discs, the inclusion–exclusion series stopped at pairs, 1 − n + n(n−1)/2, equals (n−1)(n−2)/2. -/
theorem series_truncated_at_pairs_factorises (n : ℝ) :
    1 - n + n * (n - 1) / 2 = (n - 1) * (n - 2) / 2 := by
  ring

/-- The volume terms −zz·Ab + zz·Nc·π·(Rc(1+y))² equal −zz·Ab·[1 − η(1+y)²], where η = Nc·π·Rc²/Ab is the colloid area fraction. -/
theorem volume_terms_in_terms_of_area_fraction (y zz Ab Nc Rc : ℝ) (hy : 0 < y) (hzz : 0 < zz) (hAb : 0 < Ab) (hNc : 0 < Nc)
    (hRc : 0 < Rc) :
    (-zz) * Ab + zz * Nc * π * (Rc * (1 + y)) ^ 2 = (-zz) * Ab * (1 - Nc * π * Rc ^ 2 / Ab * (1 + y) ^ 2) := by
  field_simp
  ring

/-- For the model double well, the colloid chemical potential df/drho equals df_pair/drho plus the density-independent shift zz·π·a². -/
theorem double_well_chemical_potential_shift (zz rho r1 r2 a : ℝ) (hzz : 0 < zz) (hrho : 0 < rho) (hr1 : 0 < r1) (hr2 : 0 < r2)
    (ha : 0 < a) :
    deriv (fun rho ↦ (rho - r1) ^ 2 * (rho - r2) ^ 2 - zz + zz * π * a ^ 2 * rho) rho = deriv (fun rho ↦ (rho - r1) ^ 2 * (rho - r2) ^ 2) rho + zz * π * a ^ 2 := by
  have hder1 : HasDerivAt (fun rho ↦ (rho - r1) ^ 2 * (rho - r2) ^ 2 - zz + zz * π * a ^ 2 * rho) _ rho :=
    (((((hasDerivAt_id' _).sub_const r1).fun_pow 2).fun_mul (((hasDerivAt_id' _).sub_const r2).fun_pow 2)).sub_const zz).fun_add ((hasDerivAt_id' _).const_mul (zz * π * a ^ 2))
  have hder2 : HasDerivAt (fun rho ↦ (rho - r1) ^ 2 * (rho - r2) ^ 2) _ rho :=
    (((hasDerivAt_id' _).sub_const r1).fun_pow 2).fun_mul (((hasDerivAt_id' _).sub_const r2).fun_pow 2)
  rw [hder1.deriv, hder2.deriv]
  ring

/-- For the model double well, the pressure −d(Ab·f)/dAb at fixed Nc and zz equals the pair system's pressure rho·df_pair/drho − f_pair at rho = Nc/Ab, plus zz. -/
theorem double_well_pressure_shift (zz r1 r2 Ab Nc a : ℝ) (hzz : 0 < zz) (hr1 : 0 < r1) (hr2 : 0 < r2) (hAb : 0 < Ab)
    (hNc : 0 < Nc) (ha : 0 < a) :
    -deriv (fun Ab ↦ Ab * ((Nc / Ab - r1) ^ 2 * (Nc / Ab - r2) ^ 2 - zz + zz * π * a ^ 2 * Nc / Ab)) Ab = Nc / Ab * deriv (fun rho ↦ (rho - r1) ^ 2 * (rho - r2) ^ 2) (Nc / Ab) - (Nc / Ab - r1) ^ 2 * (Nc / Ab - r2) ^ 2 + zz := by
  have hder1 : HasDerivAt (fun Ab ↦ Ab * ((Nc / Ab - r1) ^ 2 * (Nc / Ab - r2) ^ 2 - zz + zz * π * a ^ 2 * Nc / Ab)) _ Ab :=
    (hasDerivAt_id' _).fun_mul (((((((hasDerivAt_const _ Nc).fun_div (hasDerivAt_id' _) (by positivity)).sub_const r1).fun_pow 2).fun_mul ((((hasDerivAt_const _ Nc).fun_div (hasDerivAt_id' _) (by positivity)).sub_const r2).fun_pow 2)).sub_const zz).fun_add ((hasDerivAt_const _ (zz * π * a ^ 2 * Nc)).fun_div (hasDerivAt_id' _) (by positivity)))
  have hder2 : HasDerivAt (fun rho ↦ (rho - r1) ^ 2 * (rho - r2) ^ 2) _ (Nc / Ab) :=
    (((hasDerivAt_id' _).sub_const r1).fun_pow 2).fun_mul (((hasDerivAt_id' _).sub_const r2).fun_pow 2)
  rw [hder1.deriv, hder2.deriv]
  field_simp
  ring

/-- For the model double well with the volume terms included, the colloid chemical potential df/drho has the same value at the densities r1 and r2. -/
theorem double_well_chemical_potentials_equal_at_minima (zz r1 r2 a : ℝ) (hzz : 0 < zz) (hr1 : 0 < r1) (hr2 : 0 < r2) (ha : 0 < a) :
    deriv (fun rho ↦ (rho - r1) ^ 2 * (rho - r2) ^ 2 - zz + zz * π * a ^ 2 * rho) r1 = deriv (fun rho ↦ (rho - r1) ^ 2 * (rho - r2) ^ 2 - zz + zz * π * a ^ 2 * rho) r2 := by
  have hder1 : HasDerivAt (fun rho ↦ (rho - r1) ^ 2 * (rho - r2) ^ 2 - zz + zz * π * a ^ 2 * rho) _ r1 :=
    (((((hasDerivAt_id' _).sub_const r1).fun_pow 2).fun_mul (((hasDerivAt_id' _).sub_const r2).fun_pow 2)).sub_const zz).fun_add ((hasDerivAt_id' _).const_mul (zz * π * a ^ 2))
  have hder2 : HasDerivAt (fun rho ↦ (rho - r1) ^ 2 * (rho - r2) ^ 2 - zz + zz * π * a ^ 2 * rho) _ r2 :=
    (((((hasDerivAt_id' _).sub_const r1).fun_pow 2).fun_mul (((hasDerivAt_id' _).sub_const r2).fun_pow 2)).sub_const zz).fun_add ((hasDerivAt_id' _).const_mul (zz * π * a ^ 2))
  rw [hder1.deriv, hder2.deriv]
  ring

/-- For the model double well, the mixture's pressure rho·df/drho − f at density r1 equals zz, the pressure of the ideal depletant reservoir. -/
theorem double_well_pressure_at_r1_eq_reservoir_pressure (zz r1 r2 a : ℝ) (hzz : 0 < zz) (hr1 : 0 < r1) (hr2 : 0 < r2) (ha : 0 < a) :
    r1 * deriv (fun rho ↦ (rho - r1) ^ 2 * (rho - r2) ^ 2 - zz + zz * π * a ^ 2 * rho) r1 - ((r1 - r1) ^ 2 * (r1 - r2) ^ 2 - zz + zz * π * a ^ 2 * r1) = zz := by
  have hder : HasDerivAt (fun rho ↦ (rho - r1) ^ 2 * (rho - r2) ^ 2 - zz + zz * π * a ^ 2 * rho) _ r1 :=
    (((((hasDerivAt_id' _).sub_const r1).fun_pow 2).fun_mul (((hasDerivAt_id' _).sub_const r2).fun_pow 2)).sub_const zz).fun_add ((hasDerivAt_id' _).const_mul (zz * π * a ^ 2))
  rw [hder.deriv]
  ring

/-- For the model double well, the mixture's pressure rho·df/drho − f at density r2 also equals the reservoir pressure zz. -/
theorem double_well_pressure_at_r2_eq_reservoir_pressure (zz r1 r2 a : ℝ) (hzz : 0 < zz) (hr1 : 0 < r1) (hr2 : 0 < r2) (ha : 0 < a) :
    r2 * deriv (fun rho ↦ (rho - r1) ^ 2 * (rho - r2) ^ 2 - zz + zz * π * a ^ 2 * rho) r2 - ((r2 - r1) ^ 2 * (r2 - r2) ^ 2 - zz + zz * π * a ^ 2 * r2) = zz := by
  have hder : HasDerivAt (fun rho ↦ (rho - r1) ^ 2 * (rho - r2) ^ 2 - zz + zz * π * a ^ 2 * rho) _ r2 :=
    (((((hasDerivAt_id' _).sub_const r1).fun_pow 2).fun_mul (((hasDerivAt_id' _).sub_const r2).fun_pow 2)).sub_const zz).fun_add ((hasDerivAt_id' _).const_mul (zz * π * a ^ 2))
  rw [hder.deriv]
  ring

end DepletionInTheTwoDimensionalAsakura
